import Mathlib

/-!
# Germanium condensation: Ge fraction and thickness of an oxidised SiGe film

A planar Si–Ge film of fixed area, initial thickness h0 and initial Ge atom fraction x0 is oxidised from above; hh is the remaining film thickness. The oxide takes up only Si, and no atoms cross the buried interface, so the Ge in the film is conserved.

If the atom density is constant, the mean Ge fraction at thickness hh is x = x0·h0/hh.

If instead a Ge atom occupies (1 + bs) times the volume of a Si atom, so that bs is its relative excess volume, Ge conservation gives the corrected mean fraction x′ through x′·hh/(1 + bs·x′) = x0·h0/(1 + bs·x0). Solved for the reciprocal, this reads 1/x′ = hh·(1 + bs·x0)/(x0·h0) − bs.

The quantities hh, h0, x0 and bs are taken to be positive.
-/

open Real

namespace GermaniumCondensationGeFractionAndThickness

/-- At constant atom density, the derivative of the mean Ge fraction x = x0·h0/hh with respect to the film thickness hh equals −x/hh. -/
theorem mean_ge_fraction_deriv_eq_neg_fraction_div_thickness (hh h0 x0 : ℝ) (hhh : 0 < hh) (hh0 : 0 < h0) (hx0 : 0 < x0) :
    deriv (fun hh ↦ x0 * h0 / hh) hh = (-(x0 * h0 / hh)) / hh := by
  have hder : HasDerivAt (fun hh ↦ x0 * h0 / hh) _ hh :=
    (hasDerivAt_const _ (x0 * h0)).fun_div (hasDerivAt_id' _) (by positivity)
  rw [hder.deriv]
  ring

/-- The expression hh·(1 + bs·x0)/(x0·h0) − bs for the reciprocal of the corrected Ge fraction equals (1 + bs·x0 − bs·x)/x, where x = x0·h0/hh is the constant-density fraction at the same thickness. -/
theorem reciprocal_corrected_fraction_in_terms_of_constant_density_fraction (hh h0 x0 bs : ℝ) (hhh : 0 < hh) (hh0 : 0 < h0) (hx0 : 0 < x0) (hbs : 0 < bs) :
    hh * (1 + bs * x0) / (x0 * h0) - bs = (1 + bs * x0 - bs * x0 * h0 / hh) / (x0 * h0 / hh) := by
  field_simp

end GermaniumCondensationGeFractionAndThickness
